import Mathlib

/-!
# Resolving time of an SRAM cell near the critical write pulse width

A wordline pulse writes an SRAM cell. In a symmetric, linear, noise-free model, the voltage difference x between the storage nodes changes at the rate vs+ks·x during the pulse. Here vs is the crossing speed at x=0, ks the driven growth rate, and ss the time since crossing.

After the pulse, x grows exponentially with time constant taus. For ks→0, its magnitude reaches a threshold after the resolving time taus·ln(ths/ds), where ths is the threshold voltage divided by vs, and ds is the distance between pulse width and critical width.

For three too-short pulses with widths spaced by hs, ds denotes the smallest deficit, so the deficits are ds+2·hs, ds+hs and ds. Successive resolving times then differ by taus·aS and taus·bS, with aS = ln((ds+2·hs)/(ds+hs)) and bS = ln((ds+hs)/ds). The differences of reciprocal deficits are pS = 1/(ds+hs)−1/(ds+2·hs) and qS = 1/ds−1/(ds+hs).
-/

open Real

namespace ResolvingTimeOfAnSramCell

/-- For positive vs, ks and ss, the voltage difference x = vs·(exp(ks·ss) − 1)/ks has the derivative vs + ks·x with respect to the time ss. -/
theorem driven_voltage_difference_satisfies_rate_equation (vs ks ss : ℝ) (hvs : 0 < vs) (hks : 0 < ks) (hss : 0 < ss) :
    deriv (fun ss ↦ vs * (exp (ks * ss) - 1) / ks) ss = vs + ks * (vs * (exp (ks * ss) - 1) / ks) := by
  have hder : HasDerivAt (fun ss ↦ vs * (exp (ks * ss) - 1) / ks) _ ss :=
    ((((hasDerivAt_id' _).const_mul ks).exp.sub_const 1).const_mul vs).div_const ks
  rw [hder.deriv]
  field_simp
  ring

/-- At fixed spacing hs, the logarithm of the ratio of the first pulse's deficit to the second's has the derivative −pS with respect to the smallest deficit ds. -/
theorem deriv_first_log_deficit_ratio (ds hs pS : ℝ) (hds : 0 < ds) (hhs : 0 < hs)
    (epS : pS = 1 / (ds + hs) - 1 / (ds + 2 * hs)) :
    deriv (fun ds ↦ log ((ds + 2 * hs) / (ds + hs))) ds = -pS := by
  subst epS
  have hder : HasDerivAt (fun ds ↦ log ((ds + 2 * hs) / (ds + hs))) _ ds :=
    (((hasDerivAt_id' _).add_const (2 * hs)).fun_div ((hasDerivAt_id' _).add_const hs) (by positivity)).log (by positivity)
  rw [hder.deriv]
  field_simp
  ring

/-- At fixed spacing hs, the logarithm of the ratio of the second pulse's deficit to the third's has the derivative −qS with respect to the smallest deficit ds. -/
theorem deriv_second_log_deficit_ratio (ds hs qS : ℝ) (hds : 0 < ds) (hhs : 0 < hs) (eqS : qS = 1 / ds - 1 / (ds + hs)) :
    deriv (fun ds ↦ log ((ds + hs) / ds)) ds = -qS := by
  subst eqS
  have hder : HasDerivAt (fun ds ↦ log ((ds + hs) / ds)) _ ds :=
    (((hasDerivAt_id' _).add_const hs).fun_div (hasDerivAt_id' _) (by positivity)).log (by positivity)
  rw [hder.deriv]
  field_simp
  ring

/-- At fixed spacing hs, the ratio bS/aS of the successive resolving time differences has the derivative −(aS·qS − bS·pS)/aS² with respect to the smallest deficit ds. -/
theorem deriv_ratio_of_resolving_time_differences (ds hs aS bS pS qS : ℝ) (hds : 0 < ds) (hhs : 0 < hs)
    (hne : log ((ds + 2 * hs) / (ds + hs)) ≠ 0) (hne1 : aS ^ 2 ≠ 0)
    (eaS : aS = log ((ds + 2 * hs) / (ds + hs))) (ebS : bS = log ((ds + hs) / ds))
    (epS : pS = 1 / (ds + hs) - 1 / (ds + 2 * hs)) (eqS : qS = 1 / ds - 1 / (ds + hs)) :
    deriv (fun ds ↦ log ((ds + hs) / ds) / log ((ds + 2 * hs) / (ds + hs))) ds = (-(aS * qS - bS * pS)) / aS ^ 2 := by
  subst eqS epS ebS eaS
  have hder : HasDerivAt (fun ds ↦ log ((ds + hs) / ds) / log ((ds + 2 * hs) / (ds + hs))) _ ds :=
    ((((hasDerivAt_id' _).add_const hs).fun_div (hasDerivAt_id' _) (by positivity)).log (by positivity)).fun_div ((((hasDerivAt_id' _).add_const (2 * hs)).fun_div ((hasDerivAt_id' _).add_const hs) (by positivity)).log (by positivity)) hne
  rw [hder.deriv]
  field_simp
  ring

/-- At fixed taus and ds, the resolving time taus·ln(ths/ds) has the derivative taus/ths with respect to ths, the ratio of threshold voltage to crossing speed. -/
theorem deriv_resolving_time_wrt_threshold_over_speed (ds taus ths : ℝ) (hds : 0 < ds) (htaus : 0 < taus) (hths : 0 < ths) :
    deriv (fun ths ↦ taus * log (ths / ds)) ths = taus / ths := by
  have hder : HasDerivAt (fun ths ↦ taus * log (ths / ds)) _ ths :=
    (((hasDerivAt_id' _).div_const ds).log (by positivity)).const_mul taus
  rw [hder.deriv]
  field_simp

/-- At fixed taus and ths, the resolving time taus·ln(ths/ds) has the derivative −taus/ds with respect to the distance ds from the critical width. -/
theorem deriv_resolving_time_wrt_distance_from_critical_width (ds taus ths : ℝ) (hds : 0 < ds) (htaus : 0 < taus) (hths : 0 < ths) :
    deriv (fun ds ↦ taus * log (ths / ds)) ds = (-taus) / ds := by
  have hder : HasDerivAt (fun ds ↦ taus * log (ths / ds)) _ ds :=
    (((hasDerivAt_const _ ths).fun_div (hasDerivAt_id' _) (by positivity)).log (by positivity)).const_mul taus
  rw [hder.deriv]
  field_simp
  ring

end ResolvingTimeOfAnSramCell
